import Mathlib

/-!
# Oxygen vacancies and cation interstitials in a reduced rutile oxide

A rutile oxide MO₂ (M = Sn or Ti) is in equilibrium with ideal oxygen gas at pressure p. It contains dilute, noninteracting, doubly charged oxygen vacancies of density [V], fourfold charged cation interstitials of density [M], and nondegenerate conduction electrons of density n. The premises are the mass-action laws KV = [V]·n²·√p and KT = [M]·n⁴·p, with positive equilibrium constants KV and KT, and charge neutrality, n = 2[V] + 4[M].

The solution is parametrized by the positive density ratio r = [M]/[V]. The symbols Vr, Mr, nr and Pr denote [V], [M], n and p at this ratio. The theorems take their expressions as given:

Vr = r·KV²/KT,
Mr = r²·KV²/KT,
nr = 2r(1 + 2r)·KV²/KT,
Pr = KT⁶/(16·KV¹⁰·r⁶·(1 + 2r)⁴).
-/

open Real

namespace OxygenVacanciesAndCationInterstitialsIn

/-- For every positive ratio r, the parametric vacancy, interstitial and electron densities satisfy charge neutrality, 2·Vr + 4·Mr = nr. -/
theorem parametric_densities_satisfy_charge_neutrality (KV KT r Mr Vr nr : ℝ) (hKV : 0 < KV) (hKT : 0 < KT) (hr : 0 < r)
    (eMr : Mr = r ^ 2 * KV ^ 2 / KT) (eVr : Vr = r * KV ^ 2 / KT)
    (enr : nr = 2 * r * (1 + 2 * r) * KV ^ 2 / KT) :
    2 * Vr + 4 * Mr = nr := by
  subst enr eVr eMr
  ring

/-- For every positive ratio r, the parametric interstitial density, electron density and oxygen pressure satisfy the mass-action law for interstitials, Mr·nr⁴·Pr = KT. -/
theorem parametric_solution_satisfies_interstitial_mass_action_law (KV KT r Mr Pr nr : ℝ) (hKV : 0 < KV) (hKT : 0 < KT) (hr : 0 < r)
    (eMr : Mr = r ^ 2 * KV ^ 2 / KT)
    (ePr : Pr = KT ^ 6 / (16 * KV ^ 10 * r ^ 6 * (1 + 2 * r) ^ 4))
    (enr : nr = 2 * r * (1 + 2 * r) * KV ^ 2 / KT) :
    Mr * nr ^ 4 * Pr = KT := by
  subst enr ePr eMr
  field_simp
  ring

/-- At r = 1, where vacancies and interstitials have equal densities, the expression for the oxygen pressure equals KT⁶/(1296·KV¹⁰). -/
theorem pressure_at_equal_defect_densities (KV KT : ℝ) (hKV : 0 < KV) (hKT : 0 < KT) :
    KT ^ 6 / (16 * KV ^ 10 * 1 ^ 6 * (1 + 2 * 1) ^ 4) = KT ^ 6 / (1296 * KV ^ 10) := by
  ring

/-- At r = 1/2, where vacancies and interstitials supply equally many electrons, the expression for the oxygen pressure equals 18² times the equal-density pressure KT⁶/(1296·KV¹⁰). -/
theorem pressure_at_equal_electron_supply (KV KT : ℝ) (hKV : 0 < KV) (hKT : 0 < KT) :
    KT ^ 6 / (16 * KV ^ 10 * (1 / 2) ^ 6 * (1 + 2 * (1 / 2)) ^ 4) = 18 ^ 2 * KT ^ 6 / (1296 * KV ^ 10) := by
  ring

end OxygenVacanciesAndCationInterstitialsIn
